import Mathlib

/-!
# Minimum anneal temperature under a damage budget: scaling and finite ramps

Each of M anneals at temperature T must bring a wanted process, with rate A₁exp(−E₁/kT), to progress X. Total copper damage, accumulating at rate A₂exp(−E₂/kT), must not exceed Q. Here 0 < E₂ < E₁ and k is Boltzmann's constant. With instantaneous heating and cooling and L = ln[QA₁/(MXA₂)] > 0, the minimum temperature is Tmin = (E₁−E₂)/(kL), with hold time t*.

In the first theorem, x = (ln λ)/L. Multiplying M, X or A₂ by λ multiplies Tmin by 1/(1−x), provided x < 1.

In the second, x = L − (E₁−E₂)/(kT) and ss = E₁/(E₁−E₂). Ramps with inverse temperature linear in time add effective durations w₁ and w₂ to the wanted and damage processes. The damage budget then requires (w₂−w₁)/t* ≤ g(x), where g(x) = exp(−(ss−1)x) − exp(−ss·x).
-/

open Real

namespace MinimumAnnealTemperatureUnderADamage

/-- For positive x ≠ 1, the expression 1/(1−x) for the ratio of minimum anneal temperatures equals the linear part 1 + x plus the remainder x²/(1−x). -/
theorem min_temperature_ratio_eq_linear_part_add_remainder (x : ℝ) (hx : 0 < x) (hne : 1 - x ≠ 0) :
    1 + x + x ^ 2 / (1 - x) = 1 / (1 - x) := by
  field_simp
  ring

/-- For any positive ss, the ramp bound g(x) = exp(−(ss−1)x) − exp(−ss·x) has derivative 1 with respect to x at x = 0, which corresponds to T = Tmin. -/
theorem ramp_bound_deriv_at_zero_eq_one (ss : ℝ) (hss : 0 < ss) :
    deriv (fun x ↦ exp ((-(ss - 1)) * x) - exp ((-ss) * x)) 0 = 1 := by
  have hder : HasDerivAt (fun x ↦ exp ((-(ss - 1)) * x) - exp ((-ss) * x)) _ 0 :=
    ((hasDerivAt_id' _).const_mul (-(ss - 1))).exp.fun_sub ((hasDerivAt_id' _).const_mul (-ss)).exp
  rw [hder.deriv]
  norm_num

end MinimumAnnealTemperatureUnderADamage
